import Mathlib

/-!
# Cation composition of a strontium titanium oxide film grown in supercycles

A mixed oxide film of strontium and titanium is deposited in complete, identical supercycles, each made of n cycles. Every cycle is either a strontium oxide cycle or a titanium oxide cycle. Each kind adds a fixed number of its cations per unit area, whatever the number and order of the cycles, and no cycle removes cations deposited earlier.

The uptake ratio s is the number of strontium atoms added per unit area by one strontium oxide cycle, divided by the number of titanium atoms added per unit area by one titanium oxide cycle. The symbols f and g denote cycle fractions, that is, the share of strontium oxide cycles among all cycles. The strontium fraction Sr/(Sr + Ti) of the film at cycle fraction f is s·f/(1 + (s − 1)·f), and t is a target value for it.
-/

open Real

namespace CationCompositionOfAStrontiumTitanium

/-- The strontium fractions at two cycle fractions f and g differ by s·(f − g), divided by the product of 1 + (s − 1)·f and 1 + (s − 1)·g. -/
theorem strontium_fraction_difference (s f g : ℝ) (hs : 0 < s) (hf : 0 < f) (hg : 0 < g) (hne : 1 + (s - 1) * f ≠ 0)
    (hne1 : 1 + (s - 1) * g ≠ 0) (hne2 : (1 + (s - 1) * f) * (1 + (s - 1) * g) ≠ 0) :
    s * f / (1 + (s - 1) * f) - s * g / (1 + (s - 1) * g) = s * (f - g) / ((1 + (s - 1) * f) * (1 + (s - 1) * g)) := by
  grind

/-- A film with the cycle fraction t/(t + s·(1 − t)) has the target strontium fraction t. -/
theorem cycle_fraction_yields_target_composition (s t : ℝ) (hs : 0 < s) (ht : 0 < t) (hne : 1 + (s - 1) * (t / (t + s * (1 - t))) ≠ 0)
    (hne1 : t + s * (1 - t) ≠ 0) :
    s * (t / (t + s * (1 - t))) / (1 + (s - 1) * (t / (t + s * (1 - t)))) = t := by
  grind

/-- The derivative of the strontium fraction with respect to the cycle fraction f is s/(1 + (s − 1)·f)². -/
theorem deriv_strontium_fraction_wrt_cycle_fraction (s f : ℝ) (hs : 0 < s) (hf : 0 < f) (hne : 1 + (s - 1) * f ≠ 0)
    (hne1 : (1 + (s - 1) * f) ^ 2 ≠ 0) :
    deriv (fun f ↦ s * f / (1 + (s - 1) * f)) f = s / (1 + (s - 1) * f) ^ 2 := by
  have hder : HasDerivAt (fun f ↦ s * f / (1 + (s - 1) * f)) _ f :=
    ((hasDerivAt_id' _).const_mul s).fun_div (((hasDerivAt_id' _).const_mul (s - 1)).const_add 1) hne
  rw [hder.deriv]
  ring

/-- With one strontium oxide cycle among the n cycles of a supercycle, the strontium fraction of the film is s/(n + s − 1). -/
theorem strontium_fraction_one_strontium_cycle (s n : ℝ) (hs : 0 < s) (hn : 0 < n) (hne : 1 + (s - 1) * (1 / n) ≠ 0)
    (hne1 : n + s - 1 ≠ 0) :
    s * (1 / n) / (1 + (s - 1) * (1 / n)) = s / (n + s - 1) := by
  grind

/-- The cycle fraction 1/(2n), halfway between zero and one strontium oxide cycle in n, corresponds to the strontium fraction s/(2n + s − 1). -/
theorem strontium_fraction_at_half_cycle_step (s n : ℝ) (hs : 0 < s) (hn : 0 < n) (hne : 1 + (s - 1) * (1 / (2 * n)) ≠ 0)
    (hne1 : 2 * n + s - 1 ≠ 0) :
    s * (1 / (2 * n)) / (1 + (s - 1) * (1 / (2 * n))) = s / (2 * n + s - 1) := by
  grind

end CationCompositionOfAStrontiumTitanium
